import Mathlib

/-!
# Photon scattering from a filled K shell: Thomson prefactor and 1s form factor

A photon scatters from two nonrelativistic electrons bound to a fixed nucleus of effective charge Z. Both occupy the 1s orbital φ(r) = exp(−r/a)/√(πa³). Only the A² coupling is kept, in first order. Its matrix element is e²ħ/(2mε₀V√(ωω′)) times a polarisation factor and an electronic amplitude. The one-electron form factor, the Fourier transform of |φ|², reduces to 4/(a³q) times the radial integral ∫₀^∞ r exp(−2r/a) sin(qr) dr.

Units are SI and all variables are positive: ee is the elementary charge e, hb the reduced Planck constant ħ, ms the electron mass m, ep the vacuum permittivity ε₀, Vq the quantisation volume V, cl the speed of light c, om and op the incident and scattered angular frequencies ω and ω′, aa the orbital radius a (the Bohr radius divided by Z), and qq the magnitude q of the wave-vector transfer.
-/

open Real

namespace PhotonScatteringFromAFilledK

/-- The golden-rule factor 2π/ħ, times the squared prefactor of the matrix element, times the photon density of states Vω′²/((2π)³ħc³), divided by the incident flux c/V, equals rₑ²ω′/ω. Here rₑ = e²/(4πε₀mc²) is the classical electron radius. -/
theorem golden_rule_prefactor_eq_electron_radius_sq_mul_frequency_ratio (ee hb ms ep Vq om op cl : ℝ) (hee : 0 < ee) (hhb : 0 < hb) (hms : 0 < ms) (hep : 0 < ep)
    (hVq : 0 < Vq) (hom : 0 < om) (hop : 0 < op) (hcl : 0 < cl) :
    Vq / cl * (2 * π / hb) * (ee ^ 2 * hb / (2 * ms * ep * Vq * √(om * op))) ^ 2 * Vq * op ^ 2 / ((2 * π) ^ 3 * hb * cl ^ 3) = (ee ^ 2 / (4 * π * ep * ms * cl ^ 2)) ^ 2 * op / om := by
  field_simp
  rw [Real.sq_sqrt (by positivity)]
  ring

/-- The prefactor 4/(a³q) of the 1s form factor, multiplied by (4q/a)/(4/a² + q²)², the value of the radial integral taken as given, equals 1/(1 + x²)² with x = qa/2. -/
theorem form_factor_1s_expression_simplifies (aa qq : ℝ) (haa : 0 < aa) (hqq : 0 < qq) :
    4 / (aa ^ 3 * qq) * (4 * qq / aa) / (4 / aa ^ 2 + qq ^ 2) ^ 2 = 1 / (1 + (qq * aa / 2) ^ 2) ^ 2 := by
  field_simp
  ring

end PhotonScatteringFromAFilledK
